import Mathlib

/-!
# Chlorine implanted in silicon during steady-state etching

Cl⁺ ions etch silicon and come to rest below the receding surface. In the steady state, every ion is implanted, chlorine does not diffuse relative to silicon, atomic volumes add, and the solid swells along the surface normal.

At depth z below the moving surface, P = (1 + z/a)·exp(−z/a) is the fraction of ions that stop deeper than z, where the length a is half the mean ion depth. flux is the ion flux, y the mean number of silicon atoms removed per ion, dens the atomic density of pure silicon, and b the volume of an implanted chlorine atom divided by that of a silicon atom. conc and silicon are the numbers of chlorine and silicon atoms per unit volume at z, and speed is the speed of the solid toward the surface, in the surface's frame. The formulas for conc, silicon and speed are premises.
-/

open Real

namespace ChlorineImplantedInSiliconDuringSteady

/-- With the given density and speed formulas for the swollen layer, the silicon flux toward the surface at depth z equals the ion flux times the number of silicon atoms removed per ion. -/
theorem silicon_flux_eq_ion_flux_mul_yield (z a b y dens flux P conc silicon speed : ℝ) (hz : 0 < z) (ha : 0 < a) (hb : 0 < b)
    (hy : 0 < y) (hdens : 0 < dens) (hflux : 0 < flux)
    (eP : P = (1 + z / a) * exp ((-z) / a)) (econc : conc = dens / y * P / (1 + b * P / y))
    (esilicon : silicon = dens - b * conc)
    (espeed : speed = flux * y / dens * (1 + b * P / y)) :
    silicon * speed = flux * y := by
  subst espeed esilicon econc eP
  field_simp
  ring

/-- In the swollen layer, the chlorine-to-silicon atomic ratio at depth z equals the fraction of ions stopping deeper than z divided by the number of silicon atoms removed per ion. -/
theorem chlorine_silicon_ratio_eq_deeper_fraction_div_yield (z a b y dens P conc silicon : ℝ) (hz : 0 < z) (ha : 0 < a) (hb : 0 < b) (hy : 0 < y)
    (hdens : 0 < dens) (hne : silicon ≠ 0) (eP : P = (1 + z / a) * exp ((-z) / a))
    (econc : conc = dens / y * P / (1 + b * P / y)) (esilicon : silicon = dens - b * conc) :
    conc / silicon = P / y := by
  subst esilicon econc eP
  field_simp
  ring

end ChlorineImplantedInSiliconDuringSteady
